import Mathlib

/-!
# Schottky Barrier Pinning Index

A metal and an n-type semiconductor are in equilibrium across an insulator (thickness t, permittivity ei) and a residual gap (thickness gr, vacuum permittivity e0). Gap states at the semiconductor surface have density D = D₀ exp(−t/b) per area and energy, with decay length b. Donors of density N are fully ionised in a depletion layer with an abrupt edge.

The pinning index is dφ/dφM at fixed t, with barrier φ and metal work function φM. With A = t/ei + gr/e0, elementary charge q and semiconductor permittivity εs, a = q²DA and k = qA√(2εsN). Let χ be the electron affinity, ξ the bulk conduction-band edge minus the Fermi level, and φN the barrier at which the gap states are neutral. Then u0 = φM − χ − ξ, un = φN − ξ and yy = √(φ − ξ).
-/

open Real

namespace SchottkyBarrierPinningIndex

/-- The product of the gap-state decay factor exp(−t/b) and the inverse of the capacitance per area, t/ei + gr/e0, has zero derivative with respect to t at t = b − ei·gr/e0. -/
theorem gap_state_term_stationary_in_insulator_thickness (b ei e0 gr : ℝ) (hb : 0 < b) (hei : 0 < ei) (he0 : 0 < e0) (hgr : 0 < gr) :
    deriv (fun t ↦ exp ((-t) / b) * (t / ei + gr / e0)) (b - ei * gr / e0) = 0 := by
  have hder : HasDerivAt (fun t ↦ exp ((-t) / b) * (t / ei + gr / e0)) _ (b - ei * gr / e0) :=
    ((hasDerivAt_id' _).fun_neg.div_const b).exp.fun_mul (((hasDerivAt_id' _).div_const ei).add_const (gr / e0))
  rw [hder.deriv]
  field_simp
  ring

/-- With yy equal to the given root, the pinning index 1/(1 + a + k/(2yy)) equals (1 − k/√(k² + 4(1 + a)(u0 + a·un)))/(1 + a). -/
theorem pinning_index_closed_form_with_depletion_charge (a k u0 un yy : ℝ) (ha : 0 < a) (hk : 0 < k) (hu0 : 0 < u0) (hun : 0 < un)
    (hne : 1 + a + k / (2 * yy) ≠ 0) (hne1 : 2 * yy ≠ 0)
    (eyy : yy = ((-k) + √(k ^ 2 + 4 * (1 + a) * (u0 + a * un))) / (2 * (1 + a))) :
    1 / (1 + a + k / (2 * yy)) = (1 - k / √(k ^ 2 + 4 * (1 + a) * (u0 + a * un))) / (1 + a) := by
  subst eyy
  grind

/-- For a depletion layer without gap states (a = 0), the pinning index 1 − k/√(k² + 4u0) has the derivative −4u0/(√(k² + 4u0))³ with respect to k at fixed u0 > 0. -/
theorem deriv_pinning_index_without_gap_states (k u0 : ℝ) (hk : 0 < k) (hu0 : 0 < u0) :
    deriv (fun k ↦ 1 - k / √(k ^ 2 + 4 * u0)) k = (-4) * u0 / (√(k ^ 2 + 4 * u0)) ^ 3 := by
  have hder : HasDerivAt (fun k ↦ 1 - k / √(k ^ 2 + 4 * u0)) _ k :=
    ((hasDerivAt_id' _).fun_div ((((hasDerivAt_id' _).fun_pow 2).add_const (4 * u0)).sqrt (by positivity)) (by positivity)).const_sub 1
  rw [hder.deriv]
  field_simp
  rw [Real.sq_sqrt (by positivity)]
  ring

end SchottkyBarrierPinningIndex
